# The symmetric wide-band Anderson model with level half-width \(D\) has magnetic Hartree-Fock solutions exactly when \(U>\pi D\)

A self-consistent calculation for an adsorbate level that starts with equal spin occupations, and updates both at once, keeps them equal. With enough damping it can converge to a nonmagnetic answer at any repulsion, and the convergence does not show whether a magnetic solution was missed. For the symmetric wide-band model, a threshold settles the question.

## From two occupations to one moment

Let \(U>0\) be the repulsion between opposite spins on the adsorbate and \(D>0\) the half-width at half-maximum of its Lorentzian level, taken as constant in energy. In the symmetric case the bare level lies at \(-U/2\) relative to the Fermi energy. The mean field of the opposite spin, with occupation \(n\), shifts it to \(U(n-\tfrac12)\). Filling the Lorentzian up to the Fermi energy at zero temperature gives

\[
n_1=\tfrac12-\tfrac1\pi\arctan\frac{U(n_2-\frac12)}{D},\qquad
n_2=\tfrac12-\tfrac1\pi\arctan\frac{U(n_1-\frac12)}{D}.
\]

The claim is that a solution with \(n_1\ne n_2\) exists exactly when \(U>\pi D\), and that otherwise \(n_1=n_2=\tfrac12\) is the only solution.

Put \(x_i=U(n_i-\tfrac12)/D\) and add the equations:

\[
n_1+n_2-1=-\frac{\arctan x_1+\arctan x_2}{\pi}.
\]

Since arctan is odd and increasing, \(\arctan x_1+\arctan x_2\) has the sign of \(x_1+x_2=U(n_1+n_2-1)/D\). The two sides therefore have opposite signs unless both vanish, so \(n_1+n_2=1\). With \(n_1=\tfrac12+m\) and \(n_2=\tfrac12-m\), both equations become

\[
\arctan(Um/D)=\pi m .
\]

For \(t>0\) the mean value theorem gives \(\arctan t=t/(1+c^2)\) with \(0<c<t\), hence

\[
\frac{t}{1+t^2}<\arctan t<t .
\]

If \(m>0\) is a root, the upper bound gives \(\pi m<Um/D\), so \(U>\pi D\). Exchanging the spins covers \(m<0\).

Conversely, let \(U>\pi D\) and \(s=\sqrt{U/(\pi D)-1}\). At \(m_0=Ds/U\) the lower bound gives

\[
\arctan(Um_0/D)=\arctan s>\frac{s}{1+s^2}=\frac{\pi Ds}{U}=\pi m_0 .
\]

This also shows \(m_0<\tfrac12\), because \(\arctan s<\pi/2\). At \(m=\tfrac12\) the inequality is reversed, so a root lies between.

Two positive roots \(a<b\) would give arctan the same mean slope \(\pi D/U\) on \((0,Ua/D)\) and on \((Ua/D,Ub/D)\). Then \(1/(1+c^2)=1/(1+d^2)\) for some \(0<c<d\), which is impossible.

## The isolated-level limit and the iteration

Applied to a positive root, the lower bound gives \((Um/D)^2>U/(\pi D)-1\). As \(D\to0\) at fixed \(U\), the right side diverges, so \(\pi m=\arctan(Um/D)\to\pi/2\): one spin level fills and the other empties.

In code, one can update \(n_2\) from \(n_1\), then \(n_1\) from the new \(n_2\), and repeat. Started from \(n_1>\tfrac12\), this iteration tends to \(\tfrac12+m\) above the threshold and to \(\tfrac12\) otherwise. Started from exactly \(n_1=\tfrac12\), it stays at the nonmagnetic solution for every \(U\).

## The equations in Lean

```lean
import Mathlib

open Real

namespace NewnsAndersonSymmetric

noncomputable section
```

The function `occupation` is the right-hand side of either equation.

```lean
/-- Occupation of one spin level of the symmetric adsorbate with repulsion `U` and level half-width
at half-maximum `D`, when the opposite spin has occupation `n`. -/
def occupation (U D n : ℝ) : ℝ := 1 / 2 - Real.arctan (U * (n - 1 / 2) / D) / π
```

`IsHartreeFock` demands both equations. The occupations are arbitrary reals, not restricted in advance to \([0,1]\).

```lean
/-- The two spin occupations solve the Hartree-Fock equations: each is the occupation
produced by the mean field of the other. -/
def IsHartreeFock (U D n₁ n₂ : ℝ) : Prop :=
  n₁ = occupation U D n₂ ∧ n₂ = occupation U D n₁
```

## Bounds on the arctangent

The mean value theorem is stated with the denominator multiplied out.

```lean
/-- Between two points the arctangent has the slope `1 / (1 + c ^ 2)` of an intermediate
point `c`, written without division. -/
theorem arctan_slope {a b : ℝ} (h : a < b) :
    ∃ c, a < c ∧ c < b ∧ (Real.arctan b - Real.arctan a) * (1 + c ^ 2) = b - a := by
  obtain ⟨c, hc, e⟩ := exists_hasDerivAt_eq_slope Real.arctan (fun x => 1 / (1 + x ^ 2)) h
    Real.continuous_arctan.continuousOn (fun x _ => by simpa using Real.hasDerivAt_arctan x)
  have h1 : 0 < b - a := sub_pos.2 h
  have h2 : 0 < 1 + c ^ 2 := by positivity
  have e' : 1 / (1 + c ^ 2) = (Real.arctan b - Real.arctan a) / (b - a) := e
  rw [div_eq_div_iff h2.ne' h1.ne'] at e'
  exact ⟨c, hc.1, hc.2, by linarith⟩
```

Applied between \(0\) and \(t\), it yields both bounds.

```lean
/-- For positive `t`, the arctangent lies strictly between `t / (1 + t ^ 2)` and `t`. -/
theorem arctan_bounds {t : ℝ} (ht : 0 < t) :
    t < Real.arctan t * (1 + t ^ 2) ∧ Real.arctan t < t := by
  obtain ⟨c, hc0, hct, e⟩ := arctan_slope ht
  have hA : Real.arctan 0 < Real.arctan t := Real.arctan_strictMono ht
  rw [Real.arctan_zero] at e hA
  have h1 : 0 < t ^ 2 - c ^ 2 := by nlinarith
  have h2 := mul_pos hA h1
  have h3 := mul_pos hA (pow_pos hc0 2)
  constructor <;> linarith
```

## Total charge and the moment equation

The three cases of `lt_trichotomy` are too little, exactly one and too much total charge; the sign argument excludes the outer two.

```lean
/-- In every Hartree-Fock solution the adsorbate level holds one electron in total. -/
theorem total_occupation {U D n₁ n₂ : ℝ} (hU : 0 < U) (hD : 0 < D)
    (h : IsHartreeFock U D n₁ n₂) : n₁ + n₂ = 1 := by
  obtain ⟨h1, h2⟩ := h
  unfold occupation at h1 h2
  have key : n₁ + n₂ = 1 - (Real.arctan (U * (n₁ - 1 / 2) / D)
      + Real.arctan (U * (n₂ - 1 / 2) / D)) / π := by
    rw [add_div]; linarith
  have e : U * (1 - (n₁ + n₂)) / D
      = -(U * (n₁ - 1 / 2) / D) - U * (n₂ - 1 / 2) / D := by ring
  -- too little charge would lower the mean field and so raise the charge, and vice versa
  rcases lt_trichotomy (n₁ + n₂) 1 with h | h | h
  · have hp : 0 < U * (1 - (n₁ + n₂)) / D := div_pos (mul_pos hU (by linarith)) hD
    have hlt : U * (n₂ - 1 / 2) / D < -(U * (n₁ - 1 / 2) / D) := by linarith
    have ha := Real.arctan_strictMono hlt
    rw [Real.arctan_neg] at ha
    have hn : (Real.arctan (U * (n₁ - 1 / 2) / D)
      + Real.arctan (U * (n₂ - 1 / 2) / D)) / π < 0 :=
      div_neg_of_neg_of_pos (by linarith) Real.pi_pos
    linarith
  · exact h
  · have hp : U * (1 - (n₁ + n₂)) / D < 0 :=
      div_neg_of_neg_of_pos (mul_neg_of_pos_of_neg hU (by linarith)) hD
    have hlt : -(U * (n₁ - 1 / 2) / D) < U * (n₂ - 1 / 2) / D := by linarith
    have ha := Real.arctan_strictMono hlt
    rw [Real.arctan_neg] at ha
    have hn : 0 < (Real.arctan (U * (n₁ - 1 / 2) / D)
      + Real.arctan (U * (n₂ - 1 / 2) / D)) / π :=
      div_pos (by linarith) Real.pi_pos
    linarith
```

The substitution by \(m\) is an equivalence, so roots can be turned back into solutions.

```lean
/-- Occupations `1/2 + m` and `1/2 - m` solve the Hartree-Fock equations exactly when
`arctan (U m / D) = π m`. -/
theorem moment_equation (U D m : ℝ) :
    IsHartreeFock U D (1 / 2 + m) (1 / 2 - m) ↔ Real.arctan (U * m / D) = π * m := by
  have e1 : U * (1 / 2 - m - 1 / 2) / D = -(U * m / D) := by ring
  have e2 : U * (1 / 2 + m - 1 / 2) / D = U * m / D := by ring
  unfold IsHartreeFock occupation
  rw [e1, e2, Real.arctan_neg, neg_div]
  constructor
  · rintro ⟨h, _⟩
    have h' : m = Real.arctan (U * m / D) / π := by linarith
    rw [eq_div_iff Real.pi_ne_zero] at h'
    linarith
  · intro h
    rw [h, mul_div_cancel_left₀ m Real.pi_ne_zero]
    constructor <;> ring
```

## Roots of the moment equation

The upper arctangent bound gives the threshold, the lower one the estimate of the moment.

```lean
/-- A positive solution `m` of the moment equation requires `U > π D`, and it satisfies
`(U m / D) ^ 2 > U / (π D) - 1`. -/
theorem moment_bounds {U D m : ℝ} (hU : 0 < U) (hD : 0 < D) (hm : 0 < m)
    (h : Real.arctan (U * m / D) = π * m) :
    π * D < U ∧ U / (π * D) - 1 < (U * m / D) ^ 2 := by
  have hπ := Real.pi_pos
  obtain ⟨b1, b2⟩ := arctan_bounds (div_pos (mul_pos hU hm) hD)
  rw [h] at b1 b2
  constructor
  · rw [lt_div_iff₀ hD] at b2
    exact lt_of_mul_lt_mul_right (by linarith : π * D * m < U * m) hm.le
  · rw [div_lt_iff₀ hD] at b1
    generalize U * m / D = t at b1 ⊢
    rw [sub_lt_iff_lt_add, div_lt_iff₀ (mul_pos hπ hD)]
    exact lt_of_mul_lt_mul_right
      (by linarith : U * m < (t ^ 2 + 1) * (π * D) * m) hm.le
```

The equal-slope contradiction appears as `s1` and `s2`.

```lean
/-- The moment equation cannot have two different positive solutions. -/
theorem moment_not_two {U D a b : ℝ} (hU : 0 < U) (hD : 0 < D) (ha : 0 < a) (hab : a < b)
    (ea : Real.arctan (U * a / D) = π * a) (eb : Real.arctan (U * b / D) = π * b) :
    False := by
  have hlt : U * a / D < U * b / D := by
    have hp : 0 < U * (b - a) / D := div_pos (mul_pos hU (sub_pos.2 hab)) hD
    have e : U * (b - a) / D = U * b / D - U * a / D := by ring
    linarith
  obtain ⟨c, hc0, hca, e1⟩ := arctan_slope (div_pos (mul_pos hU ha) hD)
  obtain ⟨d, had, _, e2⟩ := arctan_slope hlt
  rw [Real.arctan_zero, ea] at e1
  rw [ea, eb] at e2
  -- the arctangent would have the same slope at `c` and at `d > c`
  have s1 : π * (1 + c ^ 2) = U / D :=
    mul_left_cancel₀ ha.ne' (by linear_combination e1)
  have s2 : π * (1 + d ^ 2) = U / D :=
    mul_left_cancel₀ (sub_pos.2 hab).ne' (by linear_combination e2)
  have hcd : 0 < d ^ 2 - c ^ 2 := by nlinarith
  have := mul_pos Real.pi_pos hcd
  linarith
```

For existence, `intermediate_value_Icc'` is applied on \([Ds/U,\tfrac12]\), where `hhi` and `hlo` supply the signs at the ends. Uniqueness follows from the preceding lemma.

```lean
/-- For `U > π D` the moment equation has exactly one positive solution. -/
theorem moment_existsUnique {U D : ℝ} (hU : 0 < U) (hD : 0 < D) (h : π * D < U) :
    ∃! m : ℝ, 0 < m ∧ Real.arctan (U * m / D) = π * m := by
  have hπ := Real.pi_pos
  have hr : 0 < U / (π * D) - 1 := by
    rw [sub_pos, one_lt_div (mul_pos hπ hD)]; exact h
  obtain ⟨s, hs, hs2⟩ : ∃ s : ℝ, 0 < s ∧ s ^ 2 = U / (π * D) - 1 :=
    ⟨Real.sqrt (U / (π * D) - 1), Real.sqrt_pos.2 hr, Real.sq_sqrt hr.le⟩
  have hb := (arctan_bounds hs).1
  rw [show 1 + s ^ 2 = U / (π * D) by linarith, ← mul_div_assoc,
    lt_div_iff₀ (mul_pos hπ hD)] at hb
  -- at `m = D s / U` the arctangent still exceeds the straight line
  have hx : π * (D * s / U) < Real.arctan s := by
    rw [show π * (D * s / U) = s * (π * D) / U by ring, div_lt_iff₀ hU]
    exact hb
  have hxe : U * (D * s / U) / D = s := by field_simp
  have hhalf : D * s / U ≤ 1 / 2 := by
    have := Real.arctan_lt_pi_div_two s
    by_contra hn
    have := mul_pos hπ (sub_pos.2 (lt_of_not_ge hn))
    linarith
  have hcont : Continuous (fun m : ℝ => Real.arctan (U * m / D) - π * m) :=
    (Real.continuous_arctan.comp (by fun_prop : Continuous fun m : ℝ => U * m / D)).sub
      (by fun_prop)
  have hlo : Real.arctan (U * (1 / 2) / D) - π * (1 / 2) ≤ 0 := by
    linarith [Real.arctan_lt_pi_div_two (U * (1 / 2) / D)]
  have hhi : 0 ≤ Real.arctan (U * (D * s / U) / D) - π * (D * s / U) := by
    rw [hxe]; linarith
  have hz : (0 : ℝ) ∈ (fun m : ℝ => Real.arctan (U * m / D) - π * m) ''
      Set.Icc (D * s / U) (1 / 2) :=
    intermediate_value_Icc' hhalf hcont.continuousOn ⟨hlo, hhi⟩
  obtain ⟨m, hm, hm0⟩ := hz
  have hm1 : Real.arctan (U * m / D) - π * m = 0 := hm0
  have hmpos : 0 < m := lt_of_lt_of_le (div_pos (mul_pos hD hs) hU) hm.1
  have hme : Real.arctan (U * m / D) = π * m := by linarith
  refine ⟨m, ⟨hmpos, hme⟩, ?_⟩
  rintro k ⟨hk, hke⟩
  rcases lt_trichotomy k m with hl | hl | hl
  · exact (moment_not_two hU hD hk hl hke hme).elim
  · exact hl
  · exact (moment_not_two hU hD hmpos hl hme hke).elim
```

## Three solutions and the threshold

Above the threshold, the sign of \(n_1-\tfrac12\) sorts every solution into the nonmagnetic one or one of two spin-reversed partners. The count of three is for a fixed spin axis; turning the axis gives equivalent magnetic solutions.

```lean
/-- For `U > π D` there are exactly three Hartree-Fock solutions: both occupations `1/2`,
and two spin-reversed solutions `1/2 ± m`, `1/2 ∓ m` with `0 < m < 1/2`. -/
theorem three_solutions {U D : ℝ} (hU : 0 < U) (hD : 0 < D) (h : π * D < U) :
    ∃ m : ℝ, 0 < m ∧ m < 1 / 2 ∧ ∀ n₁ n₂ : ℝ, IsHartreeFock U D n₁ n₂ ↔
      (n₁ = 1 / 2 ∧ n₂ = 1 / 2) ∨ (n₁ = 1 / 2 + m ∧ n₂ = 1 / 2 - m) ∨
      (n₁ = 1 / 2 - m ∧ n₂ = 1 / 2 + m) := by
  obtain ⟨m, ⟨hm, he⟩, hu⟩ := moment_existsUnique hU hD h
  have hlt := Real.arctan_lt_pi_div_two (U * m / D)
  rw [he] at hlt
  refine ⟨m, hm, by nlinarith [Real.pi_pos], fun n₁ n₂ => ⟨fun hs => ?_, ?_⟩⟩
  · have ht := total_occupation hU hD hs
    rcases lt_trichotomy n₁ (1 / 2) with hl | hl | hl
    · have hq : IsHartreeFock U D (1 / 2 + (n₂ - 1 / 2)) (1 / 2 - (n₂ - 1 / 2)) := by
        rw [show 1 / 2 + (n₂ - 1 / 2) = n₂ by ring,
          show 1 / 2 - (n₂ - 1 / 2) = n₁ by linarith]
        exact ⟨hs.2, hs.1⟩
      have := hu (n₂ - 1 / 2) ⟨by linarith, (moment_equation U D _).1 hq⟩
      exact Or.inr (Or.inr ⟨by linarith, by linarith⟩)
    · exact Or.inl ⟨hl, by linarith⟩
    · have hq : IsHartreeFock U D (1 / 2 + (n₁ - 1 / 2)) (1 / 2 - (n₁ - 1 / 2)) := by
        rw [show 1 / 2 + (n₁ - 1 / 2) = n₁ by ring,
          show 1 / 2 - (n₁ - 1 / 2) = n₂ by linarith]
        exact hs
      have := hu (n₁ - 1 / 2) ⟨by linarith, (moment_equation U D _).1 hq⟩
      exact Or.inr (Or.inl ⟨by linarith, by linarith⟩)
  · have hq := (moment_equation U D m).2 he
    rintro (⟨rfl, rfl⟩ | ⟨rfl, rfl⟩ | ⟨rfl, rfl⟩)
    · simp [IsHartreeFock, occupation]
    · exact hq
    · exact ⟨hq.2, hq.1⟩
```

The final theorem has two parts for positive `U` and `D`: unequal occupations are possible if and only if `π * D < U`, and for `U ≤ π * D` being a solution is equivalent to both occupations being \(\tfrac12\). The boundary \(U=\pi D\) is thus nonmagnetic. In the proof, `major` treats \(n_2<n_1\), and `magnetic` adds the spin-reversed case.

```lean
/-- A Hartree-Fock solution with unequal spin occupations exists exactly when `U > π D`;
for `U ≤ π D` the only solution has both occupations equal to `1/2`. -/
theorem magnetic_threshold {U D : ℝ} (hU : 0 < U) (hD : 0 < D) :
    ((∃ n₁ n₂ : ℝ, IsHartreeFock U D n₁ n₂ ∧ n₁ ≠ n₂) ↔ π * D < U) ∧
    (U ≤ π * D → ∀ n₁ n₂ : ℝ, IsHartreeFock U D n₁ n₂ ↔ n₁ = 1 / 2 ∧ n₂ = 1 / 2) := by
  -- a majority spin carries a positive moment, which needs `U > π D`
  have major : ∀ n₁ n₂ : ℝ, IsHartreeFock U D n₁ n₂ → n₂ < n₁ → π * D < U := by
    intro n₁ n₂ hs hl
    have ht := total_occupation hU hD hs
    have hq : IsHartreeFock U D (1 / 2 + (n₁ - 1 / 2)) (1 / 2 - (n₁ - 1 / 2)) := by
      rw [show 1 / 2 + (n₁ - 1 / 2) = n₁ by ring,
        show 1 / 2 - (n₁ - 1 / 2) = n₂ by linarith]
      exact hs
    exact (moment_bounds hU hD (by linarith) ((moment_equation U D _).1 hq)).1
  have magnetic : ∀ n₁ n₂ : ℝ, IsHartreeFock U D n₁ n₂ → n₁ ≠ n₂ → π * D < U := by
    intro n₁ n₂ hs hne
    rcases lt_or_gt_of_ne hne with hl | hl
    · exact major n₂ n₁ ⟨hs.2, hs.1⟩ hl
    · exact major n₁ n₂ hs hl
  refine ⟨⟨fun ⟨n₁, n₂, hs, hne⟩ => magnetic n₁ n₂ hs hne, fun h => ?_⟩, ?_⟩
  · obtain ⟨m, hm, _, hall⟩ := three_solutions hU hD h
    refine ⟨1 / 2 + m, 1 / 2 - m, (hall _ _).2 (Or.inr (Or.inl ⟨rfl, rfl⟩)), ?_⟩
    intro e
    linarith
  · intro hle n₁ n₂
    constructor
    · intro hs
      have ht := total_occupation hU hD hs
      have heq : n₁ = n₂ := by
        by_contra hne
        exact absurd (magnetic n₁ n₂ hs hne) (not_lt_of_ge hle)
      constructor <;> linarith
    · rintro ⟨rfl, rfl⟩
      simp [IsHartreeFock, occupation]

end

end NewnsAndersonSymmetric
```

```lean
#print axioms NewnsAndersonSymmetric.magnetic_threshold
-- 'NewnsAndersonSymmetric.magnetic_threshold' depends on axioms: [propext, Classical.choice, Quot.sound]
```

For chemisorption, this locates the onset of a spin-polarised adsorbate within mean-field theory, for a symmetric level and an energy-independent width. The theorem does not compare the energies of the solutions, and it does not treat correlation beyond Hartree-Fock.
